import Mathlib

/-!
# Electron-wind ripples on the edges of a current-carrying metal stripe

Electron wind pushes atoms along the wavy edges y ≈ ±Ws/2 of a metal stripe of width Ws. Conductivity is uniform; ripples are treated to first order. Es is the unperturbed field along x, Fs the wind force on a straight edge, Ms the edge mobility, k the wavenumber, all taken positive.

The upper edge's outward displacement is hh = a·cos(kx)+b·sin(kx), with slope hx = ∂hh/∂x. The lower edge's is hh (width mode) or −hh (meander mode). The potential perturbation is Es·(a·sin(kx)−b·cos(kx)) times cosh(ky)/sinh(k·Ws/2) (width) or sinh(ky)/cosh(k·Ws/2) (meander). No current crosses an edge, so there the perturbation's y-derivative must equal −Es times the edge's slope.

On an isolated edge a ripple has phase kx+ωt, with ω = Ms·Fs·k² and q = ωt. The symbol z means this phase in the two-harmonic identity, and each edge's outward displacement in the flux derivative.
-/

open Real

namespace ElectronWindRipplesOnTheEdges

/-- For ripples on an isolated edge with ω = Ms·Fs·k², the group velocity −dω/dk equals −2·Ms·Fs·k. -/
theorem single_edge_group_velocity (k Ms Fs : ℝ) (hk : 0 < k) (hMs : 0 < Ms) (hFs : 0 < Fs) :
    -deriv (fun k ↦ Ms * Fs * k ^ 2) k = (-2) * Ms * Fs * k := by
  have hder : HasDerivAt (fun k ↦ Ms * Fs * k ^ 2) _ k :=
    ((hasDerivAt_id' _).fun_pow 2).const_mul (Ms * Fs)
  rw [hder.deriv]
  ring

/-- Written in the comoving phase z = kx + q, the two-harmonic profile cos(kx + q) − cos(2kx + 4q) equals cos z − cos(2z + 2q). -/
theorem two_harmonic_profile_in_comoving_phase (q z : ℝ) (hq : 0 < q) :
    cos (z - q + q) - cos (2 * (z - q) + 4 * q) = cos z - cos (2 * z + 2 * q) := by
  ring

/-- At the upper edge y = Ws/2, the y-derivative of the width-mode potential perturbation equals −Es·hx, which is the first-order insulating condition. -/
theorem width_mode_insulating_condition_upper_edge (k Es Ws x a b hx : ℝ) (hk : 0 < k) (hEs : 0 < Es) (hWs : 0 < Ws)
    (ehx : hx = deriv (fun x ↦ a * cos (k * x) + b * sin (k * x)) x) :
    deriv (fun y ↦ Es * (a * sin (k * x) - b * cos (k * x)) * cosh (k * y) / sinh (k * Ws / 2)) (Ws / 2) = (-Es) * hx := by
  subst ehx
  have hder1 : HasDerivAt (fun y ↦ Es * (a * sin (k * x) - b * cos (k * x)) * cosh (k * y) / sinh (k * Ws / 2)) _ (Ws / 2) :=
    (((hasDerivAt_id' _).const_mul k).cosh.const_mul (Es * (a * sin (k * x) - b * cos (k * x)))).div_const (sinh (k * Ws / 2))
  have hder2 : HasDerivAt (fun x ↦ a * cos (k * x) + b * sin (k * x)) _ x :=
    (((hasDerivAt_id' _).const_mul k).cos.const_mul a).fun_add (((hasDerivAt_id' _).const_mul k).sin.const_mul b)
  rw [hder1.deriv, hder2.deriv]
  field_simp
  ring

/-- At the upper edge y = Ws/2, the y-derivative of the meander-mode potential perturbation equals −Es·hx, which is the first-order insulating condition. -/
theorem meander_mode_insulating_condition_upper_edge (k Es Ws x a b hx : ℝ) (hk : 0 < k) (hEs : 0 < Es) (hWs : 0 < Ws)
    (ehx : hx = deriv (fun x ↦ a * cos (k * x) + b * sin (k * x)) x) :
    deriv (fun y ↦ Es * (a * sin (k * x) - b * cos (k * x)) * sinh (k * y) / cosh (k * Ws / 2)) (Ws / 2) = (-Es) * hx := by
  subst ehx
  have hder1 : HasDerivAt (fun y ↦ Es * (a * sin (k * x) - b * cos (k * x)) * sinh (k * y) / cosh (k * Ws / 2)) _ (Ws / 2) :=
    (((hasDerivAt_id' _).const_mul k).sinh.const_mul (Es * (a * sin (k * x) - b * cos (k * x)))).div_const (cosh (k * Ws / 2))
  have hder2 : HasDerivAt (fun x ↦ a * cos (k * x) + b * sin (k * x)) _ x :=
    (((hasDerivAt_id' _).const_mul k).cos.const_mul a).fun_add (((hasDerivAt_id' _).const_mul k).sin.const_mul b)
  rw [hder1.deriv, hder2.deriv]
  field_simp
  ring

/-- At the lower edge y = −Ws/2, the y-derivative of the meander-mode potential perturbation equals −Es·hx, which is the first-order insulating condition for that edge of slope hx. -/
theorem meander_mode_insulating_condition_lower_edge (k Es Ws x a b hx : ℝ) (hk : 0 < k) (hEs : 0 < Es) (hWs : 0 < Ws)
    (ehx : hx = deriv (fun x ↦ a * cos (k * x) + b * sin (k * x)) x) :
    deriv (fun y ↦ Es * (a * sin (k * x) - b * cos (k * x)) * sinh (k * y) / cosh (k * Ws / 2)) ((-Ws) / 2) = (-Es) * hx := by
  subst ehx
  have hder1 : HasDerivAt (fun y ↦ Es * (a * sin (k * x) - b * cos (k * x)) * sinh (k * y) / cosh (k * Ws / 2)) _ ((-Ws) / 2) :=
    (((hasDerivAt_id' _).const_mul k).sinh.const_mul (Es * (a * sin (k * x) - b * cos (k * x)))).div_const (cosh (k * Ws / 2))
  have hder2 : HasDerivAt (fun x ↦ a * cos (k * x) + b * sin (k * x)) _ x :=
    (((hasDerivAt_id' _).const_mul k).cos.const_mul a).fun_add (((hasDerivAt_id' _).const_mul k).sin.const_mul b)
  rw [hder1.deriv, hder2.deriv]
  simp only [Real.sinh_eq, Real.cosh_eq, Real.tanh_eq_sinh_div_cosh]
  field_simp
  ring

/-- In the width mode, the perturbation of the field along x (minus the x-derivative of the potential perturbation) at the upper edge is −Es·k·hh·coth(k·Ws/2). -/
theorem width_mode_field_perturbation_upper_edge (k Es Ws x a b hh : ℝ) (hk : 0 < k) (hEs : 0 < Es) (hWs : 0 < Ws)
    (ehh : hh = a * cos (k * x) + b * sin (k * x)) :
    -deriv (fun x ↦ Es * (a * sin (k * x) - b * cos (k * x)) * cosh (k * (Ws / 2)) / sinh (k * Ws / 2)) x = (-Es) * k * hh / tanh (k * Ws / 2) := by
  subst ehh
  have hder : HasDerivAt (fun x ↦ Es * (a * sin (k * x) - b * cos (k * x)) * cosh (k * (Ws / 2)) / sinh (k * Ws / 2)) _ x :=
    ((((((hasDerivAt_id' _).const_mul k).sin.const_mul a).fun_sub (((hasDerivAt_id' _).const_mul k).cos.const_mul b)).const_mul Es).mul_const (cosh (k * (Ws / 2)))).div_const (sinh (k * Ws / 2))
  rw [hder.deriv]
  simp only [Real.sinh_eq, Real.cosh_eq, Real.tanh_eq_sinh_div_cosh]
  field_simp
  ring

/-- In the width mode, the perturbation of the field along x at the lower edge is −Es·k·hh·coth(k·Ws/2). -/
theorem width_mode_field_perturbation_lower_edge (k Es Ws x a b hh : ℝ) (hk : 0 < k) (hEs : 0 < Es) (hWs : 0 < Ws)
    (ehh : hh = a * cos (k * x) + b * sin (k * x)) :
    -deriv (fun x ↦ Es * (a * sin (k * x) - b * cos (k * x)) * cosh (k * ((-Ws) / 2)) / sinh (k * Ws / 2)) x = (-Es) * k * hh / tanh (k * Ws / 2) := by
  subst ehh
  have hder : HasDerivAt (fun x ↦ Es * (a * sin (k * x) - b * cos (k * x)) * cosh (k * ((-Ws) / 2)) / sinh (k * Ws / 2)) _ x :=
    ((((((hasDerivAt_id' _).const_mul k).sin.const_mul a).fun_sub (((hasDerivAt_id' _).const_mul k).cos.const_mul b)).const_mul Es).mul_const (cosh (k * ((-Ws) / 2)))).div_const (sinh (k * Ws / 2))
  rw [hder.deriv]
  simp only [Real.sinh_eq, Real.cosh_eq, Real.tanh_eq_sinh_div_cosh]
  field_simp
  ring

/-- In the meander mode, the perturbation of the field along x at the upper edge is −Es·k·hh·tanh(k·Ws/2). -/
theorem meander_mode_field_perturbation_upper_edge (k Es Ws x a b hh : ℝ) (hk : 0 < k) (hEs : 0 < Es) (hWs : 0 < Ws)
    (ehh : hh = a * cos (k * x) + b * sin (k * x)) :
    -deriv (fun x ↦ Es * (a * sin (k * x) - b * cos (k * x)) * sinh (k * (Ws / 2)) / cosh (k * Ws / 2)) x = (-Es) * k * hh * tanh (k * Ws / 2) := by
  subst ehh
  have hder : HasDerivAt (fun x ↦ Es * (a * sin (k * x) - b * cos (k * x)) * sinh (k * (Ws / 2)) / cosh (k * Ws / 2)) _ x :=
    ((((((hasDerivAt_id' _).const_mul k).sin.const_mul a).fun_sub (((hasDerivAt_id' _).const_mul k).cos.const_mul b)).const_mul Es).mul_const (sinh (k * (Ws / 2)))).div_const (cosh (k * Ws / 2))
  rw [hder.deriv]
  simp only [Real.sinh_eq, Real.cosh_eq, Real.tanh_eq_sinh_div_cosh]
  field_simp
  ring

/-- In the meander mode, the perturbation of the field along x at the lower edge, whose outward displacement is −hh, is +Es·k·hh·tanh(k·Ws/2). -/
theorem meander_mode_field_perturbation_lower_edge (k Es Ws x a b hh : ℝ) (hk : 0 < k) (hEs : 0 < Es) (hWs : 0 < Ws)
    (ehh : hh = a * cos (k * x) + b * sin (k * x)) :
    -deriv (fun x ↦ Es * (a * sin (k * x) - b * cos (k * x)) * sinh (k * ((-Ws) / 2)) / cosh (k * Ws / 2)) x = Es * k * hh * tanh (k * Ws / 2) := by
  subst ehh
  have hder : HasDerivAt (fun x ↦ Es * (a * sin (k * x) - b * cos (k * x)) * sinh (k * ((-Ws) / 2)) / cosh (k * Ws / 2)) _ x :=
    ((((((hasDerivAt_id' _).const_mul k).sin.const_mul a).fun_sub (((hasDerivAt_id' _).const_mul k).cos.const_mul b)).const_mul Es).mul_const (sinh (k * ((-Ws) / 2)))).div_const (cosh (k * Ws / 2))
  rw [hder.deriv]
  simp only [Real.sinh_eq, Real.cosh_eq, Real.tanh_eq_sinh_div_cosh]
  field_simp
  ring

/-- For a slowly varying width Ws + 2z, the wind-driven edge flux Ms·Fs·Ws/(Ws + 2z) has derivative −2·Ms·Fs/Ws with respect to z at z = 0. This derivative is the drift velocity of a small width variation. -/
theorem drift_velocity_of_slowly_varying_width (Ms Fs Ws : ℝ) (hMs : 0 < Ms) (hFs : 0 < Fs) (hWs : 0 < Ws) (hne : Ws + 2 * 0 ≠ 0) :
    deriv (fun z ↦ Ms * Fs * Ws / (Ws + 2 * z)) 0 = (-2) * Ms * Fs / Ws := by
  have hder : HasDerivAt (fun z ↦ Ms * Fs * Ws / (Ws + 2 * z)) _ 0 :=
    (hasDerivAt_const _ (Ms * Fs * Ws)).fun_div (((hasDerivAt_id' _).const_mul 2).const_add Ws) (by positivity)
  rw [hder.deriv]
  field_simp
  ring

end ElectronWindRipplesOnTheEdges
